import Mathlib

/-!
# Smeared momentum flux and bond directions in an fcc crystal

Atomic motion and bond geometry both enter the local stress of a crystal. For the motion, two atoms contribute to the smeared densities at a point. Their weights c1 and c2 are mass times the value of the smearing function there. v1 and v2 are the atoms' velocity components along one axis, q1 and q2 those along a second axis, all taken positive. vm and qm are the weighted means of these components.

For the geometry, an atom in an fcc crystal has twelve nearest-neighbour bonds, and one bond direction is chosen as reference. Each bond is represented by a power of the positive counting variable z, whose exponent is twice the cosine between the bond and the reference. The four bonds in the cube plane containing the reference together give (z + 1/z)², the other eight 4(z + 1/z).
-/

open Real

namespace SmearedMomentumFluxAndBondDirections

/-- The smeared momentum flux of two atoms equals the convective flux of their mean velocity plus the flux of their velocity deviations from that mean. -/
theorem momentum_flux_eq_convective_add_fluctuation (c1 c2 v1 v2 q1 q2 qm vm : ℝ) (hc1 : 0 < c1) (hc2 : 0 < c2) (hv1 : 0 < v1) (hv2 : 0 < v2)
    (hq1 : 0 < q1) (hq2 : 0 < q2) (eqm : qm = (c1 * q1 + c2 * q2) / (c1 + c2))
    (evm : vm = (c1 * v1 + c2 * v2) / (c1 + c2)) :
    c1 * v1 * q1 + c2 * v2 * q2 = (c1 + c2) * vm * qm + c1 * (v1 - vm) * (q1 - qm) + c2 * (v2 - vm) * (q2 - qm) := by
  subst evm eqm
  field_simp
  ring

/-- The counting expression for the twelve bonds expands into one bond with cosine 1, four with 1/2, two with 0, four with −1/2 and one with −1. -/
theorem fcc_bond_cosine_count_expansion (z : ℝ) (hz : 0 < z) :
    (z + 1 / z) ^ 2 + 4 * (z + 1 / z) = z ^ 2 + 4 * z + 2 + 4 / z + 1 / z ^ 2 := by
  field_simp
  ring

end SmearedMomentumFluxAndBondDirections
